import Mathlib

/-!
# Frictional heating and the chemical step in polishing

A surface is polished at fixed sliding speed and pressure p, and friction heats it in proportion to the pressure. The surface temperature is Tsurf = Tz + bh·p, where Tz is the constant reference temperature and bh is the constant heating per unit pressure. The chemical step of the removal follows an Arrhenius law with the rate Ac·exp(−Th/Tsurf). Here Ac is the constant prefactor and Th is the molar activation energy divided by the gas constant. The heating parameter is phis = Th·bh·p/Tsurf². The frictional heating bh·p, taken as a variable of its own, is called dd. All temperatures are absolute.
-/

open Real

namespace FrictionalHeatingAndTheChemicalStep

/-- The logarithmic slope of the chemical rate with respect to pressure, p times the derivative of the logarithm of the rate with respect to p, equals the heating parameter phis. -/
theorem chemical_rate_log_slope_eq_heating_parameter (p Ac bh Tz Th Tsurf phis : ℝ) (hp : 0 < p) (hAc : 0 < Ac) (hbh : 0 < bh) (hTz : 0 < Tz)
    (hTh : 0 < Th) (eTsurf : Tsurf = Tz + bh * p) (ephis : phis = Th * bh * p / Tsurf ^ 2) :
    p * deriv (fun p ↦ log (Ac * exp ((-Th) / (Tz + bh * p)))) p = phis := by
  subst ephis eTsurf
  have hder : HasDerivAt (fun p ↦ log (Ac * exp ((-Th) / (Tz + bh * p)))) _ p :=
    (((hasDerivAt_const _ (-Th)).fun_div (((hasDerivAt_id' _).const_mul bh).const_add Tz) (by positivity)).exp.const_mul Ac).log (by positivity)
  rw [hder.deriv]
  field_simp
  ring

/-- The square of the surface temperature Tz + dd, minus four times the product of reference temperature and frictional heating, equals the square of the difference between these two. -/
theorem surface_temp_sq_sub_four_mul_eq_sq_diff (Tz dd : ℝ) (hTz : 0 < Tz) (hdd : 0 < dd) :
    (Tz + dd) ^ 2 - 4 * Tz * dd = (Tz - dd) ^ 2 := by
  ring

end FrictionalHeatingAndTheChemicalStep
